import Mathlib

/-!
# Local exponent of boron uptake in silicon from vapour

Silicon is in equilibrium with ideal boron vapour of activity a at a fixed temperature. Boron is the sole dopant, dilute and fully ionised as the acceptor B⁻. The silicon is locally neutral, and its carriers are non-degenerate. The symbol x is the dimensionless loading H a/n_i. Here n_i is the intrinsic carrier concentration, independent of doping, and H is the Henry constant, the limit of C/a for a → 0, with C the boron concentration in the silicon. Mass action and neutrality give C/n_i = x/√(1 + x). The local exponent of C in the activity is s = d ln C/d ln a. Since x is proportional to a, s equals x times the derivative of ln(C/n_i) with respect to x.
-/

open Real

namespace LocalExponentOfBoronUptakeIn

/-- For the boron concentration C = n_i x/√(1 + x), the local exponent d ln C/d ln a equals (2 + x)/(2(1 + x)) at every positive loading x. -/
theorem local_exponent_of_boron_concentration (x : ℝ) (hx : 0 < x) :
    x * deriv (fun x ↦ log (x / √(1 + x))) x = (2 + x) / (2 * (1 + x)) := by
  have hder : HasDerivAt (fun x ↦ log (x / √(1 + x))) _ x :=
    ((hasDerivAt_id' _).fun_div (((hasDerivAt_id' _).const_add 1).sqrt (by positivity)) (by positivity)).log (by positivity)
  rw [hder.deriv]
  field_simp
  rw [Real.sq_sqrt (by positivity)]
  ring

/-- The local exponents at the reciprocal loadings x and 1/x add up to 3/2. -/
theorem local_exponents_at_reciprocal_loadings_sum (x : ℝ) (hx : 0 < x) :
    (2 + x) / (2 * (1 + x)) + (2 + 1 / x) / (2 * (1 + 1 / x)) = 3 / 2 := by
  field_simp
  ring

end LocalExponentOfBoronUptakeIn
